import Mathlib

/-!
# Slope factor of the hole density in a compensated p-type semiconductor

A p-type semiconductor contains acceptors of concentration N_A with one discrete level and fewer donors of concentration N_D, all positively charged. Conduction-band electrons are left out of the charge balance, the valence band is parabolic, and the holes, of density p, obey Boltzmann statistics.

In the theorems, x = p/N_A is the scaled hole density and kap = N_D/N_A is the compensation ratio. Charge neutrality and the occupation of the acceptors give x(x + kap)/(1 − kap − x) = φ/N_A. Here φ = (N_V/g)·exp(−E_A/kT), with the effective density of states N_V of the valence band, the acceptor degeneracy factor g and the acceptor level E_A above the valence band edge.

The local activation energy −d ln p/d(1/kT) equals s·(E_A + (3/2)kT), with the slope factor s given by 1/s = 1 + x/(x + kap) + x/(1 − kap − x).
-/

open Real

namespace SlopeFactorOfTheHoleDensity

/-- The derivative of ln[x(x + kap)/(1 − kap − x)] with respect to the scaled hole density x, multiplied by x, equals the inverse slope factor 1/s. -/
theorem log_derivative_of_charge_balance_eq_inverse_slope_factor (x kap : ℝ) (hx : 0 < x) (hkap : 0 < kap) (hne : 1 - kap - x ≠ 0) :
    x * deriv (fun x ↦ log (x * (x + kap) / (1 - kap - x))) x = 1 + x / (x + kap) + x / (1 - kap - x) := by
  have hder : HasDerivAt (fun x ↦ log (x * (x + kap) / (1 - kap - x))) _ x :=
    (((hasDerivAt_id' _).fun_mul ((hasDerivAt_id' _).add_const kap)).fun_div ((hasDerivAt_id' _).const_sub (1 - kap)) hne).log (by positivity)
  rw [hder.deriv]
  field_simp
  ring

/-- The two fractions in the inverse slope factor add up to the single fraction x/[(x + kap)(1 − kap − x)]. -/
theorem inverse_slope_factor_sub_one_as_single_fraction (x kap : ℝ) (hx : 0 < x) (hkap : 0 < kap) (hne : 1 - kap - x ≠ 0)
    (hne1 : (x + kap) * (1 - kap - x) ≠ 0) :
    x / (x + kap) + x / (1 - kap - x) = x / ((x + kap) * (1 - kap - x)) := by
  field_simp
  ring

/-- At the scaled hole density x = √kap − kap, the slope factor s is one half. -/
theorem slope_factor_eq_half_at_sqrt_compensation_sub_compensation (kap : ℝ) (hkap : 0 < kap)
    (hne : 1 + (√kap - kap) / (√kap - kap + kap) + (√kap - kap) / (1 - kap - (√kap - kap)) ≠ 0)
    (hne1 : √kap - kap + kap ≠ 0) (hne2 : 1 - kap - (√kap - kap) ≠ 0) :
    1 / (1 + (√kap - kap) / (√kap - kap + kap) + (√kap - kap) / (1 - kap - (√kap - kap))) = 1 / 2 := by
  grind

/-- At the scaled hole density x = √kap − kap, the charge-balance expression x(x + kap)/(1 − kap − x) equals the compensation ratio kap. -/
theorem charge_balance_ratio_eq_compensation_at_half_slope (kap : ℝ) (hkap : 0 < kap) (hne : 1 - kap - (√kap - kap) ≠ 0) :
    (√kap - kap) * (√kap - kap + kap) / (1 - kap - (√kap - kap)) = kap := by
  grind

end SlopeFactorOfTheHoleDensity
